import Mathlib

/-!
# Pressure drop of a boiling channel in two equal cells

A fluid enters a uniformly heated horizontal channel of constant cross-section as saturated liquid and leaves it at vapour quality x. The flow is steady and one-dimensional, both phases move at the same velocity, and the properties are constant. The channel has length L and is divided into two cells of length L/D · D/2 = L/2. D is four times the flow area divided by the wetted perimeter, G is the mass flux, f is the constant Fanning friction factor, and vl and vv are the specific volumes of liquid and vapour. P1 and P2 are the pressure drops, inlet minus outlet, over the first and second cell, and PT is the drop over the whole channel. The formulas for these drops, each with a friction and an acceleration term, are taken as premises.
-/

open Real

namespace PressureDropOfABoilingChannel

/-- The pressure drops over the two cells add up to the pressure drop that the homogeneous model gives for the whole channel. -/
theorem cell_pressure_drops_add_to_channel_drop (f G L D vl vv x P1 P2 PT : ℝ) (hf : 0 < f) (hG : 0 < G) (hL : 0 < L) (hD : 0 < D)
    (hvl : 0 < vl) (hvv : 0 < vv) (hx : 0 < x)
    (eP1 : P1 = f * G ^ 2 * L / D * (vl + x * (vv - vl) / 4) + G ^ 2 * x * (vv - vl) / 2)
    (eP2 : P2 = f * G ^ 2 * L / D * (vl + 3 * x * (vv - vl) / 4) + G ^ 2 * x * (vv - vl) / 2)
    (ePT : PT = 2 * f * G ^ 2 * L / D * (vl + x * (vv - vl) / 2) + G ^ 2 * x * (vv - vl)) :
    P1 + P2 = PT := by
  subst ePT eP2 eP1
  ring

/-- The pressure drop over the second cell minus that over the first is f G² L x (vv − vl) / (2D). -/
theorem second_cell_excess_pressure_drop (f G L D vl vv x P1 P2 : ℝ) (hf : 0 < f) (hG : 0 < G) (hL : 0 < L) (hD : 0 < D)
    (hvl : 0 < vl) (hvv : 0 < vv) (hx : 0 < x)
    (eP1 : P1 = f * G ^ 2 * L / D * (vl + x * (vv - vl) / 4) + G ^ 2 * x * (vv - vl) / 2)
    (eP2 : P2 = f * G ^ 2 * L / D * (vl + 3 * x * (vv - vl) / 4) + G ^ 2 * x * (vv - vl) / 2) :
    P2 - P1 = f * G ^ 2 * L * x * (vv - vl) / (2 * D) := by
  subst eP2 eP1
  ring

end PressureDropOfABoilingChannel
